import Mathlib

/-!
# Counting two-electron integrals over Gaussian functions

A basis has n real s-type Gaussians on centres of bounded density, with exponents in a fixed positive range. Two-electron integrals (ij|kl) related by index permutations form one class, an unordered pair of unordered index pairs, with repetition allowed. Thus P index pairs give P(P+1)/2 classes.

For two Gaussians, aa and bb are the positive exponents, and xa and xb the coordinates of their centres along one Cartesian axis; x is the electron's coordinate along it. Their product contains the prefactor exp(−aa·bb·R²/(aa+bb)), where R is the distance between the centres. A pair is significant if this prefactor exceeds a fixed threshold below 1, and an integral is retained if both its pairs are significant. zz is an upper bound, independent of n, on the number of significant partners of any function, itself included, so at most (zz+1)n/2 pairs are significant. The theorems treat n and zz as positive reals.
-/

open Real

namespace CountingTwoElectronIntegralsOverGaussian

/-- With M = n(n+1)/2 index pairs, the number of integral classes M(M+1)/2 equals (n⁴ + 2n³ + 3n² + 2n)/8. -/
theorem formal_class_count_as_quartic_polynomial (n : ℝ) (hn : 0 < n) :
    n * (n + 1) / 2 * (n * (n + 1) / 2 + 1) / 2 = (n ^ 4 + 2 * n ^ 3 + 3 * n ^ 2 + 2 * n) / 8 := by
  ring

/-- Along one axis, the sum aa(x − xa)² + bb(x − xb)² in the exponent of a product of two Gaussians equals aa + bb times the squared distance of x from the weighted centre (aa·xa + bb·xb)/(aa + bb), plus the term aa·bb/(aa + bb)·(xa − xb)², which does not depend on x. -/
theorem gaussian_product_completing_the_square (x xa xb aa bb : ℝ) (haa : 0 < aa) (hbb : 0 < bb) :
    aa * (x - xa) ^ 2 + bb * (x - xb) ^ 2 = (aa + bb) * (x - (aa * xa + bb * xb) / (aa + bb)) ^ 2 + aa * bb / (aa + bb) * (xa - xb) ^ 2 := by
  field_simp
  ring

/-- At the upper bound P = (zz+1)n/2 on the number of significant pairs, the number of retained classes P(P+1)/2 equals (zz+1)²n²/8 + (zz+1)n/4. -/
theorem class_count_at_pair_bound_is_quadratic (zz n : ℝ) (hzz : 0 < zz) (hn : 0 < n) :
    (zz + 1) * n / 2 * ((zz + 1) * n / 2 + 1) / 2 = (zz + 1) ^ 2 * n ^ 2 / 8 + (zz + 1) * n / 4 := by
  ring

end CountingTwoElectronIntegralsOverGaussian
